import Mathlib

/-!
# Algebraic steps for the second Born amplitude of a screened Coulomb potential

A particle of wave number kv scatters from an attractive Yukawa potential proportional to exp(−muv·r)/r, where muv is the inverse screening length. The incoming and outgoing wave vectors kᵢ and k_f have length kv, and qv = |kᵢ − k_f| is the transferred wave number, so kᵢ·k_f = kv² − qv²/2. In the second Born amplitude, a Feynman parameter sv joins the two potential denominators into (p − K)² + Λ². Here p is the intermediate wave vector, K = (1 + sv)kᵢ/2 + (1 − sv)k_f/2 and Λ² = muv² + (1 − sv²)qv²/4. Integrating over p leaves the denominator Λ(muv² − 2i·kv·Λ). At leading order, the partial-wave series of the amplitude's imaginary part converges in an ellipse in the plane of t = −qv², with vertices t₂ = 4muv² + muv⁴/kv² and −4kv² − t₂. The variables kv, muv, qv and sv are taken real and positive.
-/

open Real

namespace AlgebraicStepsForTheSecondBorn

/-- The squared length of K, written out with |kᵢ| = |k_f| = kv and kᵢ·k_f = kv² − qv²/2, equals kv² − (1 − sv²)qv²/4. -/
theorem feynman_combined_wave_vector_squared (kv qv sv : ℝ) (hkv : 0 < kv) (hqv : 0 < qv) (hsv : 0 < sv) :
    ((1 + sv) ^ 2 * kv ^ 2 + (1 - sv) ^ 2 * kv ^ 2 + 2 * (1 - sv ^ 2) * (kv ^ 2 - qv ^ 2 / 2)) / 4 = kv ^ 2 - (1 - sv ^ 2) * qv ^ 2 / 4 := by
  ring

/-- The expression muv⁴ + 4kv²Λ², which is the squared modulus of the factor muv² − 2i·kv·Λ, equals kv²[t₂ + (1 − sv²)qv²]. -/
theorem second_born_denominator_factor_squared_modulus (kv muv qv sv : ℝ) (hkv : 0 < kv) (hmuv : 0 < muv) (hqv : 0 < qv) (hsv : 0 < sv) :
    muv ^ 4 + 4 * kv ^ 2 * (muv ^ 2 + (1 - sv ^ 2) * qv ^ 2 / 4) = kv ^ 2 * (4 * muv ^ 2 + muv ^ 4 / kv ^ 2 + (1 - sv ^ 2) * qv ^ 2) := by
  field_simp
  ring

/-- The quantity 4kv² + t₂, which is the reach of the ellipse along the negative t axis, equals 8muv² plus the square of 2kv − muv²/kv. -/
theorem ellipse_reach_eq_eight_mu_squared_plus_square (kv muv : ℝ) (hkv : 0 < kv) (hmuv : 0 < muv) :
    4 * kv ^ 2 + 4 * muv ^ 2 + muv ^ 4 / kv ^ 2 = 8 * muv ^ 2 + (2 * kv - muv ^ 2 / kv) ^ 2 := by
  field_simp
  ring

end AlgebraicStepsForTheSecondBorn
